import Mathlib

/-!
# Residual heat and pulse timing in an oxide memristor

A conducting filament in an oxide has a hot core in a warm shell. The shell, with heat capacity Cs, loses heat to the contacts through the thermal resistance Rs. A heating pulse and a later programming pulse each have constant power Pw. The shell's rise above the contact temperature is heat at time t in the heating pulse, and u0 when the programming pulse starts.

The filament state changes at an Arrhenius rate with activation energy E. Preheating multiplies its change in a short programming pulse by M = exp(B·x/(1 + r·x)). Here x = exp(−t/u), with t now the delay between the pulses and u = Rs·Cs; lg is a chosen value of ln M. B = E·ΔT/(k·T₁²) and r = ΔT/T₁, where ΔT is the shell's rise when heating ends, T₁ the core temperature without preheating and k Boltzmann's constant.
-/

open Real

namespace ResidualHeatAndPulseTimingIn

/-- The exponential temperature rise of the shell during the heating pulse satisfies the heat balance: the heat stored per unit time is the power supplied minus the loss to the contacts. -/
theorem shell_heating_satisfies_heat_balance (t Rs Cs Pw heat : ℝ) (ht : 0 < t) (hRs : 0 < Rs) (hCs : 0 < Cs) (hPw : 0 < Pw)
    (eheat : heat = Rs * Pw * (1 - exp ((-t) / (Rs * Cs)))) :
    Cs * deriv (fun t ↦ Rs * Pw * (1 - exp ((-t) / (Rs * Cs)))) t = Pw - heat / Rs := by
  subst eheat
  have hder : HasDerivAt (fun t ↦ Rs * Pw * (1 - exp ((-t) / (Rs * Cs)))) _ t :=
    (((hasDerivAt_id' _).fun_neg.div_const (Rs * Cs)).exp.const_sub 1).const_mul (Rs * Pw)
  rw [hder.deriv]
  field_simp
  ring

/-- At the start of the programming pulse, the formula for the shell's temperature rise gives the residual rise u0. -/
theorem shell_rise_at_programming_start (u0 Rs Cs Pw : ℝ) (hu0 : 0 < u0) (hRs : 0 < Rs) (hCs : 0 < Cs) (hPw : 0 < Pw) :
    u0 * exp ((-0) / (Rs * Cs)) + Rs * Pw * (1 - exp ((-0) / (Rs * Cs))) = u0 := by
  norm_num

/-- The exponent of the enhancement equals its linear part B·x minus the correction B·r·x²/(1 + r·x). -/
theorem enhancement_exponent_split_linear_part (x B r : ℝ) (hx : 0 < x) (hB : 0 < B) (hr : 0 < r) :
    B * x / (1 + r * x) = B * x - B * r * x ^ 2 / (1 + r * x) := by
  field_simp
  ring

/-- If the remaining fraction x of the shell's temperature rise is 1/(B/lg − r), the exponent of the enhancement equals lg, provided the denominators are nonzero. -/
theorem residual_fraction_for_given_enhancement (B r lg : ℝ) (hB : 0 < B) (hr : 0 < r) (hlg : 0 < lg)
    (hne : 1 + r * (1 / (B / lg - r)) ≠ 0) (hne1 : B / lg - r ≠ 0) :
    B * (1 / (B / lg - r)) / (1 + r * (1 / (B / lg - r))) = lg := by
  grind

/-- The logarithm of the enhancement falls with the delay t at the rate B·x/(u·(1 + r·x)²), where x = exp(−t/u). -/
theorem log_enhancement_decay_rate (t u B r : ℝ) (ht : 0 < t) (hu : 0 < u) (hB : 0 < B) (hr : 0 < r) :
    -deriv (fun t ↦ B * exp ((-t) / u) / (1 + r * exp ((-t) / u))) t = B * exp ((-t) / u) / (u * (1 + r * exp ((-t) / u)) ^ 2) := by
  have hder : HasDerivAt (fun t ↦ B * exp ((-t) / u) / (1 + r * exp ((-t) / u))) _ t :=
    (((hasDerivAt_id' _).fun_neg.div_const u).exp.const_mul B).fun_div ((((hasDerivAt_id' _).fun_neg.div_const u).exp.const_mul r).const_add 1) (by positivity)
  rw [hder.deriv]
  field_simp
  ring

end ResidualHeatAndPulseTimingIn
